import Mathlib

/-!
# Threshold jump in erratic EEPROM erase: field decay and long- and short-pulse limits

An EEPROM cell is erased by Fowler–Nordheim tunnelling. Its oxide field obeys dF/dt = −Mm·kq·F²·exp(−Bq/F), with Fowler–Nordheim slope Bq and kq = Aa/(C_T·t_ox) (window area A, current prefactor a, total floating-gate capacitance C_T, oxide thickness t_ox). A hole cluster multiplies the current by a constant Mm; normally this factor is 1. The jump, the extra threshold drop with the cluster, is proportional to the difference of the final fields; the scaled jump is that difference divided by Bq. With starting field F₀, the scaled pulse length is τ = kq·Bq·t·exp(−Bq/F₀). The cluster raises the final Bq/F by L = ln((z+Mm)/(z+1)), where z = 1/τ.

In the field equation's solution, s is time and Fq is F₀. For long pulses, Fq is the normal final field and uu = Bq/Fq. For short pulses, s = τ and uu = Bq/F₀.
-/

open Real

namespace ThresholdJumpInErraticEepromErase

/-- The field F(s) = Bq/ln(exp(Bq/Fq) + Mm·kq·Bq·s) has, at times s > 0 where the logarithm is nonzero, the time derivative −Mm·kq·F²/(exp(Bq/Fq) + Mm·kq·Bq·s). The denominator equals exp(Bq/F), so this is the Fowler–Nordheim erase equation. -/
theorem oxide_field_solves_erase_equation (s Bq Fq kq Mm : ℝ) (hs : 0 < s) (hBq : 0 < Bq) (hFq : 0 < Fq) (hkq : 0 < kq)
    (hMm : 0 < Mm) (hne : log (exp (Bq / Fq) + Mm * kq * Bq * s) ≠ 0) :
    deriv (fun s ↦ Bq / log (exp (Bq / Fq) + Mm * kq * Bq * s)) s = (-Mm) * kq * (Bq / log (exp (Bq / Fq) + Mm * kq * Bq * s)) ^ 2 / (exp (Bq / Fq) + Mm * kq * Bq * s) := by
  have hder : HasDerivAt (fun s ↦ Bq / log (exp (Bq / Fq) + Mm * kq * Bq * s)) _ s :=
    (hasDerivAt_const _ Bq).fun_div ((((hasDerivAt_id' _).const_mul (Mm * kq * Bq)).const_add (exp (Bq / Fq))).log (by positivity)) hne
  rw [hder.deriv]
  ring

/-- The field at which Bq/F exceeds its normal final value Bq/Fq by the long-pulse shift ln Mm can be written as Fq/(1 + (Fq/Bq)·ln Mm). -/
theorem long_pulse_final_field_with_cluster (Bq Fq Mm : ℝ) (hBq : 0 < Bq) (hFq : 0 < Fq) (hMm : 0 < Mm) (hne : Bq / Fq + log Mm ≠ 0)
    (hne1 : 1 + Fq / Bq * log Mm ≠ 0) :
    Bq / (Bq / Fq + log Mm) = Fq / (1 + Fq / Bq * log Mm) := by
  field_simp

/-- The shift L = ln((z + Mm)/(z + 1)) has derivative −(1 − 1/Mm) with respect to the inverse scaled pulse length z at the long-pulse limit z = 0. -/
theorem shift_slope_in_inverse_pulse_length (Mm : ℝ) (hMm : 0 < Mm) :
    deriv (fun z ↦ log ((z + Mm) / (z + 1))) 0 = -(1 - 1 / Mm) := by
  have hder : HasDerivAt (fun z ↦ log ((z + Mm) / (z + 1))) _ 0 :=
    (((hasDerivAt_id' _).add_const Mm).fun_div ((hasDerivAt_id' _).add_const 1) (by positivity)).log (by positivity)
  rw [hder.deriv]
  field_simp
  ring

/-- With uu, the normal final value of Bq/F, held fixed, the derivative of the scaled jump L/(uu·(uu + L)) with respect to z at z = 0 is its long-pulse value ln Mm/(uu·(uu + ln Mm)) times −((1 − 1/Mm)/ln Mm)·uu/(uu + ln Mm). -/
theorem long_pulse_jump_slope_in_inverse_pulse_length (uu Mm : ℝ) (huu : 0 < uu) (hMm : 0 < Mm)
    (hne : uu * (uu + log ((0 + Mm) / (0 + 1))) ≠ 0) (hne1 : uu + log Mm ≠ 0)
    (hne2 : uu * (uu + log Mm) ≠ 0) (hne3 : log Mm ≠ 0) :
    deriv (fun z ↦ log ((z + Mm) / (z + 1)) / (uu * (uu + log ((z + Mm) / (z + 1))))) 0 = (-(log Mm / (uu * (uu + log Mm)))) * ((1 - 1 / Mm) / log Mm) * uu / (uu + log Mm) := by
  have hder : HasDerivAt (fun z ↦ log ((z + Mm) / (z + 1)) / (uu * (uu + log ((z + Mm) / (z + 1))))) _ 0 :=
    ((((hasDerivAt_id' _).add_const Mm).fun_div ((hasDerivAt_id' _).add_const 1) (by positivity)).log (by positivity)).fun_div ((((((hasDerivAt_id' _).add_const Mm).fun_div ((hasDerivAt_id' _).add_const 1) (by positivity)).log (by positivity)).const_add uu).const_mul uu) (by positivity)
  rw [hder.deriv]
  grind

/-- With uu the starting value of Bq/F, the scaled jump 1/(uu + ln(1 + s)) − 1/(uu + ln(1 + Mm·s)) has derivative (Mm − 1)/uu² with respect to the scaled pulse length s at s = 0. -/
theorem short_pulse_jump_initial_slope (uu Mm : ℝ) (huu : 0 < uu) (hMm : 0 < Mm) (hne : uu + log (1 + 0) ≠ 0)
    (hne1 : uu + log (1 + Mm * 0) ≠ 0) :
    deriv (fun s ↦ 1 / (uu + log (1 + s)) - 1 / (uu + log (1 + Mm * s))) 0 = (Mm - 1) / uu ^ 2 := by
  have hder : HasDerivAt (fun s ↦ 1 / (uu + log (1 + s)) - 1 / (uu + log (1 + Mm * s))) _ 0 :=
    ((hasDerivAt_const _ 1).fun_div ((((hasDerivAt_id' _).const_add 1).log (by positivity)).const_add uu) (by positivity)).fun_sub ((hasDerivAt_const _ 1).fun_div (((((hasDerivAt_id' _).const_mul Mm).const_add 1).log (by positivity)).const_add uu) (by positivity))
  rw [hder.deriv]
  simp
  ring

end ThresholdJumpInErraticEepromErase
